import Mathlib

/-!
# Boundary values of the temperature profile in a current-carrying wire with Thomson heat

A straight wire of constant cross section and length l runs from x = 0 to x = l and carries a steady, uniform current density J, positive along +x. Its side walls pass no heat, its temperature T depends on x alone, and both ends are held at T₀. The thermal conductivity k (at zero current), the isothermal resistivity ρ and the Thomson coefficient τ are constants. With a = τJ/k and s = ρJ²/k, the temperature rise θ = T − T₀ obeys θ″ − aθ′ = −s, where a prime means d/dx. The solution is θ(x) = (s/a)·[x − l·(exp(ax) − 1)/(exp(al) − 1)]. To first order in a, it is the parabola s·x·(l − x)/2 plus the correction θ₁(x) = a·s·(l·x²/4 − x³/6 − l²·x/12). The theorems take l, a and s as positive.
-/

open Real

namespace BoundaryValuesOfTheTemperatureProfile

/-- The temperature rise θ given by the full profile is zero at the end x = 0 of the wire. -/
theorem temperature_rise_zero_at_left_end (l a s : ℝ) (hl : 0 < l) (ha : 0 < a) (hs : 0 < s) (hne : exp (a * l) - 1 ≠ 0) :
    s / a * (0 - l * (exp (a * 0) - 1) / (exp (a * l) - 1)) = 0 := by
  norm_num

/-- The temperature rise θ given by the full profile is zero at the end x = l of the wire. -/
theorem temperature_rise_zero_at_right_end (l a s : ℝ) (hl : 0 < l) (ha : 0 < a) (hs : 0 < s) (hne : exp (a * l) - 1 ≠ 0) :
    s / a * (l - l * (exp (a * l) - 1) / (exp (a * l) - 1)) = 0 := by
  field_simp
  ring

/-- The first-order correction θ₁ to the parabolic temperature profile is zero at the end x = l of the wire. -/
theorem first_order_correction_zero_at_right_end (l a s : ℝ) (hl : 0 < l) (ha : 0 < a) (hs : 0 < s) :
    a * s * (l * l ^ 2 / 4 - l ^ 3 / 6 - l ^ 2 * l / 12) = 0 := by
  ring

end BoundaryValuesOfTheTemperatureProfile
